import Mathlib

/-!
# Charge-sensor signals of a double quantum dot with and without latching

A charge sensor reads the spin state of a double quantum dot with occupations (N₁, N₂). One electron in dot 1 shifts the sensor level by the energy a1 > 0, and one in dot 2 by a2 > 0. The output is assumed linear in the total shift a1·N₁ + a2·N₂. Under Pauli blockade the singlet goes to (0,2) and the triplet stays in (1,1). With charge latching the triplet becomes (1,2) while the singlet stays in (0,2), assuming complete conversion and no decay. The signal is the magnitude of the difference between the triplet and singlet shifts, and the gain G is the latched signal divided by the unlatched one. With x = ln(a1/a2) and a1 ≠ a2, the gain is G(x) = 1/|1 − exp(−x)|. Exchanging the roles of the dots turns x into −x.
-/

open Real

namespace ChargeSensorSignalsOfADouble

/-- Without latching, the sensor shift of the triplet in (1,1) minus that of the singlet in (0,2) is a1 − a2. -/
theorem unlatched_shift_difference (a1 a2 : ℝ) (ha1 : 0 < a1) (ha2 : 0 < a2) :
    a1 * 1 + a2 * 1 - (a1 * 0 + a2 * 2) = a1 - a2 := by
  ring

/-- With latching, the sensor shift of the triplet in (1,2) minus that of the singlet in (0,2) is a1, the shift from one electron on dot 1. -/
theorem latched_shift_difference (a1 a2 : ℝ) (ha1 : 0 < a1) (ha2 : 0 < a2) :
    a1 * 1 + a2 * 2 - (a1 * 0 + a2 * 2) = a1 := by
  ring

/-- For x > 0, where dot 1 shifts the sensor more than dot 2, the gain G(x) = 1/(1 − exp(−x)) exceeds the gain with the dots' roles exchanged, G(−x) = 1/(exp(x) − 1), by exactly one. -/
theorem gains_under_dot_exchange_differ_by_one (x : ℝ) (hx : 0 < x) (hne : 1 - exp (-x) ≠ 0) (hne1 : exp x - 1 ≠ 0) :
    1 / (1 - exp (-x)) - 1 / (exp x - 1) = 1 := by
  simp only [Real.exp_add, Real.exp_sub, Real.exp_neg]
  field_simp

end ChargeSensorSignalsOfADouble
